import Mathlib

/-!
# Algebraic steps in the large-l asymptotics of Legendre polynomials

For the Legendre polynomial P_l with l ≥ 1 and 0 < θ < π, the function u = √(sin θ)·P_l(cos θ) obeys u″ + (v² + qq)u = 0. Here v = l + 1/2, qq = 1/(4 sin²θ), and primes mean d/dθ. The amplitude AA and phase p are defined by u = AA·cos p and u′ = −v·AA·sin p. They obey AA′ = AA·(qq/v)·sin p·cos p and p′ = v + (qq/v)·cos²p.

At θ = π/2 the amplitude is √(2/(πv)) multiplied by g_l (even l) or divided by g_l (odd l), where g_l = W_l·√(2v/π) and W_l is the Wallis integral of sinˡt over 0 ≤ t ≤ π/2. The recurrence W_(l+2) = W_l·(l+1)/(l+2) gives (g_(l+2)/g_l)² = (v + 1/2)²(v + 2)/(v(v + 3/2)²).

These relations are taken as given; the theorems are algebraic identities in positive real variables.
-/

open Real

namespace AlgebraicStepsInTheLargeL

/-- With the expressions for AA′ and p′ inserted, AA′·cos p − AA·p′·sin p, the product-rule form of the derivative of u = AA·cos p, equals −v·AA·sin p. -/
theorem amplitude_phase_rates_reproduce_u_derivative (v qq AA p : ℝ) (hv : 0 < v) (hqq : 0 < qq) (hAA : 0 < AA) (hp : 0 < p) :
    AA * qq / v * sin p * cos p * cos p - AA * (v + qq / v * (cos p) ^ 2) * sin p = (-v) * AA * sin p := by
  ring

/-- The expression (v + 1/2)²(v + 2)/(v(v + 3/2)²) for the squared ratio (g_(l+2)/g_l)² of scaled Wallis integrals equals 1 + 1/(2v(v + 3/2)²). -/
theorem scaled_wallis_squared_ratio_eq_one_add_excess (v : ℝ) (hv : 0 < v) :
    (v + 1 / 2) ^ 2 * (v + 2) / (v * (v + 3 / 2) ^ 2) = 1 + 1 / (2 * v * (v + 3 / 2) ^ 2) := by
  field_simp
  ring

/-- The telescoping term (1/v² − 1/(v + 2)²)/8 minus 1/(2v(v + 3/2)²), the excess of (g_(l+2)/g_l)² over 1, equals (5v + 9)/(8v²(v + 2)²(v + 3/2)²). -/
theorem telescoping_term_sub_wallis_excess_eq (v : ℝ) (hv : 0 < v) :
    (1 / v ^ 2 - 1 / (v + 2) ^ 2) / 8 - 1 / (2 * v * (v + 3 / 2) ^ 2) = (5 * v + 9) / (8 * v ^ 2 * (v + 2) ^ 2 * (v + 3 / 2) ^ 2) := by
  field_simp
  ring

end AlgebraicStepsInTheLargeL
